import Mathlib

/-!
# Algebraic identities for replica exchange in a two-state system

A molecule jumps between states A and B. At a given temperature, the rate is a from A to B and b from B to A, so the equilibrium populations are a/(a+b) for B and b/(a+b) for A. In replica exchange, copies at temperatures T₁, …, T_N swap states by the Metropolis rule, and at equilibrium their states are independent. The population of B is x at T₁ and y at another temperature Tᵢ. Let s₁ be 1 if the state at T₁ is B, otherwise 0. For a count n, ya and yb are the probabilities that exactly n−1 and n replicas, respectively, are in B among the remaining temperatures: all except T₁ in the second theorem, all except T₁ and Tᵢ in the third. The theorems are algebraic identities, with all their variables assumed positive.
-/

open Real

namespace AlgebraicIdentitiesForReplicaExchangeIn

/-- The equilibrium flux from A to B, written as the product ab/(a+b)² of the two populations times the sum of the rates, equals the reciprocal of the sum of the mean lifetimes 1/a and 1/b. -/
theorem flux_eq_reciprocal_sum_of_lifetimes (a b : ℝ) (ha : 0 < a) (hb : 0 < b) :
    a * b / (a + b) ^ 2 * (a + b) = 1 / (1 / a + 1 / b) := by
  field_simp
  ring

/-- The probability-weighted sum of s₁ − x over configurations with n replicas in B, written as x·ya minus x times the probability x·ya + (1 − x)·yb of that count, equals x(1 − x)(ya − yb). Here ya and yb refer to all temperatures except T₁. -/
theorem weighted_state_deviation_at_fixed_count (ya yb x : ℝ) (hya : 0 < ya) (hyb : 0 < yb) (hx : 0 < x) :
    x * ya - x * (x * ya + (1 - x) * yb) = x * (1 - x) * (ya - yb) := by
  ring

/-- The probability of n replicas in B with T₁ left out, written as (1 − y)·yb + y·ya, minus that with Tᵢ left out, written as (1 − x)·yb + x·ya, equals the population difference y − x times ya − yb. Here ya and yb refer to all temperatures except T₁ and Tᵢ. -/
theorem difference_of_leave_one_out_count_probabilities (ya yb x y : ℝ) (hya : 0 < ya) (hyb : 0 < yb) (hx : 0 < x) (hy : 0 < y) :
    (1 - y) * yb + y * ya - ((1 - x) * yb + x * ya) = (y - x) * (ya - yb) := by
  ring

end AlgebraicIdentitiesForReplicaExchangeIn
